import Mathlib

/-!
# Transistor mismatch: vanishing overlap factor and square-law current sensitivity

Two equal rectangular transistors each average a spatially white parameter fluctuation uniformly over their area. The covariance of the two averages is proportional to a product of one factor per axis, J(a,d) = (|a+d| + |a−d| − 2|d|)/(2a²), where a is the side length along that axis (width or length) and d is the separation of the centres along it. In the first theorem, a is this side length and t > 0 is the gap between the devices along that axis, so d = a + t.

A transistor used as a current source is assumed to follow the square law I ∝ (V_GS − V_T)², with fixed prefactor and gate voltage V_GS. In the second theorem, a is instead the nominal overdrive V_GS − V_T, and x is the deviation of the threshold voltage V_T from its nominal value, so I ∝ (a − x)².
-/

open Real

namespace TransistorMismatchVanishingOverlapFactorAnd

/-- For a side length a > 0 and a centre separation d = a + t with gap t > 0, |a + d| + |a − d| equals 2d. That is, the numerator of J(a,d) is zero. -/
theorem overlap_numerator_vanishes_for_positive_gap (a t : ℝ) (ha : 0 < a) (ht : 0 < t) :
    |a + (a + t)| + |a - (a + t)| = 2 * (a + t) := by
  grind

/-- For a square-law current with nominal overdrive a > 0, the derivative with respect to the threshold deviation x at x = 0, divided by the nominal current, is −2/a. -/
theorem square_law_relative_threshold_sensitivity (a : ℝ) (ha : 0 < a) :
    deriv (fun x ↦ (a - x) ^ 2) 0 / a ^ 2 = (-2) / a := by
  have hder : HasDerivAt (fun x ↦ (a - x) ^ 2) _ 0 :=
    ((hasDerivAt_id' _).const_sub a).fun_pow 2
  rw [hder.deriv]
  field_simp
  ring

end TransistorMismatchVanishingOverlapFactorAnd
